import Mathlib

/-!
# Decay rate of two thermally coupled levels of Eu²⁺ in KMgF₃

In Eu²⁺:KMgF₃, a metastable level 0 lies an energy D below an emitting level 1. Assume weak excitation, no transfer between ions, equal vibrational partition functions, and exchange between the levels by one vibrational quantum of energy D. With x = D/(k_B·T) at temperature T, its mean occupation is n = 1/(exp x − 1).

The levels decay to the ground state at rates q0 > 0 and q1 = q0 + dq, with dq > 0. Fast exchange is assumed to hold the population ratio of level 1 to level 0 at rs = g·exp(−x), where g is the corresponding degeneracy ratio. The total population then decays at the rate Ka = (q0 + rs·q1)/(1 + rs), the inverse lifetime. Kb is this rate when rs is multiplied by sf = 1 + ds, with ds > 0, at fixed q0 and q1.
-/

open Real

namespace DecayRateOfTwoThermallyCoupled

/-- For a vibrational quantum with mean occupation n = 1/(exp x − 1) and x > 0, the ratio n/(n + 1) equals the Boltzmann factor exp(−x). -/
theorem occupation_ratio_eq_boltzmann_factor (x : ℝ) (hx : 0 < x) (hne : 1 / (exp x - 1) + 1 ≠ 0) (hne1 : exp x - 1 ≠ 0) :
    1 / (exp x - 1) / (1 / (exp x - 1) + 1) = exp (-x) := by
  simp only [Real.exp_add, Real.exp_sub, Real.exp_neg]
  field_simp
  ring

/-- Multiplying the population ratio rs by sf > 1 changes the total decay rate by Kb − Ka = (q1 − q0)·rs·(sf − 1)/[(1 + rs)(1 + sf·rs)]. -/
theorem decay_rate_change_on_scaling_population_ratio (q0 dq rs ds q1 Ka sf Kb : ℝ) (hq0 : 0 < q0) (hdq : 0 < dq) (hrs : 0 < rs) (hds : 0 < ds)
    (eq1 : q1 = q0 + dq) (eKa : Ka = (q0 + rs * q1) / (1 + rs)) (esf : sf = 1 + ds)
    (eKb : Kb = (q0 + sf * rs * q1) / (1 + sf * rs)) :
    Kb - Ka = (q1 - q0) * rs * (sf - 1) / ((1 + rs) * (1 + sf * rs)) := by
  subst eKb esf eKa eq1
  field_simp
  ring

/-- When the population ratio rs is multiplied by sf > 1, sf times the original decay rate minus the new decay rate is sf·Ka − Kb = (sf − 1)·{q0·[1 + rs·(sf + 1)] + sf·rs²·q1}/[(1 + rs)(1 + sf·rs)]. -/
theorem decay_rate_shortfall_from_proportional_scaling (q0 dq rs ds q1 Ka sf Kb : ℝ) (hq0 : 0 < q0) (hdq : 0 < dq) (hrs : 0 < rs) (hds : 0 < ds)
    (eq1 : q1 = q0 + dq) (eKa : Ka = (q0 + rs * q1) / (1 + rs)) (esf : sf = 1 + ds)
    (eKb : Kb = (q0 + sf * rs * q1) / (1 + sf * rs)) :
    sf * Ka - Kb = (sf - 1) * (q0 * (1 + rs * (sf + 1)) + sf * rs ^ 2 * q1) / ((1 + rs) * (1 + sf * rs)) := by
  subst eKb esf eKa eq1
  field_simp
  ring

end DecayRateOfTwoThermallyCoupled
